import Mathlib

/-!
# Loading a resonator for lowest oscillator phase noise

An oscillator's amplifier, with output resistance r1 and input resistance r2 (the terminations), is fed back through a series resonator with resistance rm, inductance lm and resonant angular frequency w0; static capacitance is cancelled. At angular frequency y the reactance is y·lm − w0²·lm/y. The loading z = rm/(r1+r2+rm) is the loaded over the unloaded quality factor, and μ = 4·r1·r2/(r1+r2)².

The amplifier has no phase shift and available power Pa = V²/(4·r1), with V the rms open-circuit voltage. Noise is additive, white, independent of loading and treated to first order. For a given resonator and offset, the phase-noise floor is proportional to 1/(Pa·μ·(1−z)²) and the close-in phase noise to 1/(Pa·μ·z²·(1−z)²); these laws are taken as given. At fixed Pa the close-in optimum is r1 = r2 = rm/2. The factor s multiplies both these terminations, giving z = 1/(1+s).
-/

open Real

namespace LoadingAResonatorForLowestOscillator

/-- At resonance, the derivative of the resonator's reactance with respect to angular frequency is twice its inductance. -/
theorem reactance_slope_at_resonance (lm w0 : ℝ) (hlm : 0 < lm) (hw0 : 0 < w0) :
    deriv (fun y ↦ y * lm - w0 ^ 2 * lm / y) w0 = 2 * lm := by
  have hder : HasDerivAt (fun y ↦ y * lm - w0 ^ 2 * lm / y) _ w0 :=
    ((hasDerivAt_id' _).mul_const lm).fun_sub ((hasDerivAt_const _ (w0 ^ 2 * lm)).fun_div (hasDerivAt_id' _) (by positivity))
  rw [hder.deriv]
  field_simp
  ring

/-- The fraction 4·r1·r2/(r1+r2+rm)² of the available power that reaches the amplifier input at resonance equals μ·(1−z)². -/
theorem power_transmission_at_resonance_factorizes (r1 r2 rm : ℝ) (hr1 : 0 < r1) (hr2 : 0 < r2) (hrm : 0 < rm) :
    4 * r1 * r2 / (r1 + r2 + rm) ^ 2 = 4 * r1 * r2 / (r1 + r2) ^ 2 * (1 - rm / (r1 + r2 + rm)) ^ 2 := by
  field_simp
  ring

/-- The product z·(1−z), whose square divides the close-in phase noise, equals 1/4 minus the squared distance of the loading z from 1/2. -/
theorem loading_product_completed_square (z : ℝ) (hz : 0 < z) :
    z * (1 - z) = 1 / 4 - (z - 1 / 2) ^ 2 := by
  ring

/-- With both terminations scaled by s at fixed available power, so that z = 1/(1+s), the close-in noise relative to its value at z = 1/2, namely 1/(16·z²·(1−z)²), equals ((1+s)²/(4s))². -/
theorem close_in_noise_factor_for_scaled_terminations (s : ℝ) (hs : 0 < s) (hne : 16 * (1 / (1 + s)) ^ 2 * (1 - 1 / (1 + s)) ^ 2 ≠ 0) :
    1 / (16 * (1 / (1 + s)) ^ 2 * (1 - 1 / (1 + s)) ^ 2) = ((1 + s) ^ 2 / (4 * s)) ^ 2 := by
  grind

/-- With both terminations scaled by s at fixed available power, so that z = 1/(1+s), the noise floor relative to its value at z = 1/2, namely 1/(4·(1−z)²), equals ((1+s)/(2s))². -/
theorem noise_floor_factor_for_scaled_terminations (s : ℝ) (hs : 0 < s) (hne : 4 * (1 - 1 / (1 + s)) ^ 2 ≠ 0) :
    1 / (4 * (1 - 1 / (1 + s)) ^ 2) = ((1 + s) / (2 * s)) ^ 2 := by
  grind

/-- For equal terminations, the ratio 4·r1/(2·r1+rm) of the power dissipated in the three resistances to the available power equals 2·(1−z). -/
theorem dissipated_over_available_power_for_equal_terminations (r1 rm : ℝ) (hr1 : 0 < r1) (hrm : 0 < rm) :
    4 * r1 / (2 * r1 + rm) = 2 * (1 - rm / (2 * r1 + rm)) := by
  field_simp
  ring

/-- The factor z²·(1−z), which divides the close-in phase noise for equal terminations at fixed dissipated power, has derivative z·(2−3z) with respect to the loading z. -/
theorem deriv_close_in_denominator_at_fixed_dissipated_power (z : ℝ) (hz : 0 < z) :
    deriv (fun z ↦ z ^ 2 * (1 - z)) z = z * (2 - 3 * z) := by
  have hder : HasDerivAt (fun z ↦ z ^ 2 * (1 - z)) _ z :=
    ((hasDerivAt_id' _).fun_pow 2).fun_mul ((hasDerivAt_id' _).const_sub 1)
  rw [hder.deriv]
  ring

end LoadingAResonatorForLowestOscillator
